import Mathlib

/-!
# Unbonded patches and pressure slope in a model mixture of two-patch and three-patch colloids

A fluid of two-patch and three-patch colloids at fixed composition is described by Wertheim's first-order perturbation theory: patches are alike and hold at most one bond, bonds form independently, and closed loops are neglected. Here rho is the total number density, f the mean number of patches per particle, and D the density-independent bond strength Δ. All repulsion is represented by a term B·rho², with constant B, in the free energy per volume divided by kT. The quantities rho, f, D and B are positive.

The fraction of unbonded patches, Xr = 2/(1 + √(1 + 4·f·rho·D)), is the positive root of the mass-action law 1 − Xr = f·rho·D·Xr², and sr abbreviates 1/√(1 + 4·f·rho·D). The model's osmotic pressure P is taken as given:
P/kT = −(f − 2)·rho/2 + (√(1 + 4·f·rho·D) − 1)/(4·D) + B·rho².
Derivatives are with respect to rho at fixed f, D and B.
-/

open Real

namespace UnbondedPatchesAndPressureSlopeIn

/-- The fraction of unbonded patches can be written as Xr = 2·sr/(1 + sr). -/
theorem unbonded_fraction_in_terms_of_sr (rho D f Xr sr : ℝ) (hrho : 0 < rho) (hD : 0 < D) (hf : 0 < f)
    (eXr : Xr = 2 / (1 + √(1 + 4 * f * rho * D))) (esr : sr = 1 / √(1 + 4 * f * rho * D)) :
    Xr = 2 * sr / (1 + sr) := by
  subst esr eXr
  field_simp
  ring

/-- The fraction of unbonded patches varies with density according to rho·∂Xr/∂rho = −Xr·(1 − Xr)/(2 − Xr), where Xr ≠ 2. -/
theorem density_derivative_of_unbonded_fraction (rho D f Xr : ℝ) (hrho : 0 < rho) (hD : 0 < D) (hf : 0 < f) (hne : 2 - Xr ≠ 0)
    (eXr : Xr = 2 / (1 + √(1 + 4 * f * rho * D))) :
    rho * deriv (fun rho ↦ 2 / (1 + √(1 + 4 * f * rho * D))) rho = (-Xr) * (1 - Xr) / (2 - Xr) := by
  subst eXr
  have hder : HasDerivAt (fun rho ↦ 2 / (1 + √(1 + 4 * f * rho * D))) _ rho :=
    (hasDerivAt_const _ 2).fun_div ((((((hasDerivAt_id' _).const_mul (4 * f)).mul_const D).const_add 1).sqrt (by positivity)).const_add 1) (by positivity)
  rw [hder.deriv]
  grind

/-- The derivative of sr = 1/√(1 + 4·f·rho·D) with respect to density is −2·f·D·sr³. -/
theorem density_derivative_of_sr (rho D f sr : ℝ) (hrho : 0 < rho) (hD : 0 < D) (hf : 0 < f)
    (esr : sr = 1 / √(1 + 4 * f * rho * D)) :
    deriv (fun rho ↦ 1 / √(1 + 4 * f * rho * D)) rho = (-2) * f * D * sr ^ 3 := by
  subst esr
  have hder : HasDerivAt (fun rho ↦ 1 / √(1 + 4 * f * rho * D)) _ rho :=
    (hasDerivAt_const _ 1).fun_div (((((hasDerivAt_id' _).const_mul (4 * f)).mul_const D).const_add 1).sqrt (by positivity)) (by positivity)
  rw [hder.deriv]
  ring

/-- The derivative of the model's P/kT with respect to density is −(f − 2)/2 + f·sr/2 + 2·B·rho. -/
theorem density_derivative_of_pressure (rho D B f sr : ℝ) (hrho : 0 < rho) (hD : 0 < D) (hB : 0 < B) (hf : 0 < f)
    (esr : sr = 1 / √(1 + 4 * f * rho * D)) :
    deriv (fun rho ↦ (-(f - 2)) * rho / 2 + (√(1 + 4 * f * rho * D) - 1) / (4 * D) + B * rho ^ 2) rho = (-(f - 2)) / 2 + f * sr / 2 + 2 * B * rho := by
  subst esr
  have hder : HasDerivAt (fun rho ↦ (-(f - 2)) * rho / 2 + (√(1 + 4 * f * rho * D) - 1) / (4 * D) + B * rho ^ 2) _ rho :=
    ((((hasDerivAt_id' _).const_mul (-(f - 2))).div_const 2).fun_add (((((((hasDerivAt_id' _).const_mul (4 * f)).mul_const D).const_add 1).sqrt (by positivity)).sub_const 1).div_const (4 * D))).fun_add (((hasDerivAt_id' _).fun_pow 2).const_mul B)
  rw [hder.deriv]
  field_simp
  ring

end UnbondedPatchesAndPressureSlopeIn
